import Mathlib

/-!
# Wall buckling in a pad with tall square pores

An isotropic, linearly elastic pad (Young's modulus E, Poisson ratio v, height h) has a periodic array of vertical square pores of side l and wall thickness t. It is compressed vertically between frictionless faces. Each wall acts as a simply supported Kirchhoff plate of bending stiffness D, buckling with one horizontal half-wave. Its load factor is the buckling force per unit width in units of π²D/width².

With free sideways expansion, the width is l + t and the load factor is (r/b + b/r)² = 4 + (r/b − b/r)², where r = h/(l + t) and b is the number of vertical half-waves, treated as real. Tall walls have minimum load factor 4. The thickness ratio is ep = t/l.

With sideways expansion blocked and thin walls of width l, the load factor is (1 + q)²/(q + v), where q = (bl/h)².
-/

open Real

namespace WallBucklingInAPadWith

/-- For positive height-to-width ratio r and half-wave number b, 1/r² minus the excess (r/b − b/r)² of the load factor over 4 equals (b² − (r² − b²)²)/(b²r²). -/
theorem inverse_square_aspect_ratio_minus_load_factor_excess (b r : ℝ) (hb : 0 < b) (hr : 0 < r) :
    1 / r ^ 2 - (r / b - b / r) ^ 2 = (b ^ 2 - (r ^ 2 - b ^ 2) ^ 2) / (b ^ 2 * r ^ 2) := by
  field_simp

/-- For positive thickness ratio ep, the tall-wall critical stress (π²/3)(ep/(1 + ep))² times the solid fraction 1 − 1/(1 + ep)² equals (2π²/3)·ep³·(1 + ep/2)/(1 + ep)⁴. This product is the nominal buckling pressure with free sideways expansion, with stress and pressure both in units of E/(1 − v²). -/
theorem wall_stress_times_solid_fraction_in_thickness_ratio (ep : ℝ) (hep : 0 < ep) :
    π ^ 2 / 3 * (ep / (1 + ep)) ^ 2 * (1 - 1 / (1 + ep) ^ 2) = 2 * π ^ 2 / 3 * ep ^ 3 * (1 + ep / 2) / (1 + ep) ^ 4 := by
  field_simp
  ring

/-- For positive q and v, the numerator (1 + q)² of the load factor with blocked sideways expansion, minus 4(1 − v) times its denominator q + v, equals the square (q − (1 − 2v))². -/
theorem blocked_load_factor_completed_square (q v : ℝ) (hq : 0 < q) (hv : 0 < v) :
    (1 + q) ^ 2 - 4 * (1 - v) * (q + v) = (q - (1 - 2 * v)) ^ 2 := by
  ring

end WallBucklingInAPadWith
